import Mathlib

/-!
# Stretching a stack of atomic planes: elastic energy and gap openings

A crystal slab is pulled apart normal to its atomic planes, without lateral strain, so that the gaps between neighbouring planes open beyond their equilibrium widths. For a small uniform strain, the elastic energy per unit volume is taken as half the modulus times the strain squared. Here w is the total opening of the slab, m the number of gaps (treated as a positive real number), Mm the modulus for uniaxial strain and dd the spacing of the planes, so that m·dd is the thickness of the slab and w/(m·dd) its strain. The cost of an uneven distribution of the opening involves the sum of the squared gap openings. For three gaps, p, q and r are the individual openings beyond equilibrium, all positive, and (p + q + r)/3 is their mean.
-/

open Real

namespace StretchingAStackOfAtomicPlanes

/-- The elastic energy per unit area of a uniformly strained slab equals the modulus divided by the plane spacing, times the square of the total opening, divided by twice the number of gaps. -/
theorem uniform_strain_energy_in_terms_of_total_opening (w m Mm dd : ℝ) (hw : 0 < w) (hm : 0 < m) (hMm : 0 < Mm) (hdd : 0 < dd) :
    Mm * (w / (m * dd)) ^ 2 / 2 * m * dd = Mm / dd * w ^ 2 / (2 * m) := by
  field_simp

/-- The sum of the squares of three gap openings equals one third of the square of their total plus the squared deviations of the openings from their mean. -/
theorem sum_sq_three_openings_eq_mean_part_add_deviations (p q r : ℝ) (hp : 0 < p) (hq : 0 < q) (hr : 0 < r) :
    p ^ 2 + q ^ 2 + r ^ 2 = (p + q + r) ^ 2 / 3 + (p - (p + q + r) / 3) ^ 2 + (q - (p + q + r) / 3) ^ 2 + (r - (p + q + r) / 3) ^ 2 := by
  ring

end StretchingAStackOfAtomicPlanes
